import Mathlib

/-!
# Access-region charge bound in a p-GaN gate HEMT with an AlN interlayer

In a p-GaN gate HEMT, AlGaN (thickness t1s, permittivity e1) lies on AlN (t2s, e2) above a GaN channel. Built-in polarization, counted from gate to substrate, exceeds that of GaN by s1 in AlGaN and s2 in AlN. The barrier layers have no volume charge.

In the access regions the p-GaN is removed and the surface level is pinned. ph is the height of the AlGaN conduction-band edge above the Fermi level at the surface, minus the AlGaN/GaN conduction-band offset, divided by the elementary charge q. Qs is q times the upper bound on the electron sheet density, reached when the channel band edge lies at the Fermi level and the field below the electrons is zero.

Under the gate, the threshold voltage is v0 − s1·t1s/e1 − s2·t2s/e2, where v0 is the GaN gap minus the Fermi level's height above the valence band in neutral p-GaN, divided by q.
-/

open Real

namespace AccessRegionChargeBoundInA

/-- The bound Qs on the electron sheet charge equals the AlGaN polarization excess s1 minus a correction. The correction is ph, less the voltage (s2 − s1)·t2s/e2 from the extra polarization of the AlN, divided by t1s/e1 + t2s/e2. -/
theorem access_charge_bound_eq_algan_polarization_sub_correction (s1 s2 e1 e2 t1s t2s ph Qs : ℝ) (hs1 : 0 < s1) (hs2 : 0 < s2) (he1 : 0 < e1)
    (he2 : 0 < e2) (ht1s : 0 < t1s) (ht2s : 0 < t2s) (hph : 0 < ph)
    (eQs : Qs = (s1 * t1s / e1 + s2 * t2s / e2 - ph) / (t1s / e1 + t2s / e2)) :
    Qs = s1 - (ph - (s2 - s1) * t2s / e2) / (t1s / e1 + t2s / e2) := by
  subst eQs
  field_simp
  ring

/-- The derivative of the sheet-charge bound with respect to the AlGaN thickness t1s is (ph − (s2 − s1)·t2s/e2) / (e1·(t1s/e1 + t2s/e2)²). -/
theorem deriv_access_charge_bound_wrt_algan_thickness (s1 s2 e1 e2 t1s t2s ph : ℝ) (hs1 : 0 < s1) (hs2 : 0 < s2) (he1 : 0 < e1) (he2 : 0 < e2)
    (ht1s : 0 < t1s) (ht2s : 0 < t2s) (hph : 0 < ph) :
    deriv (fun t1s ↦ (s1 * t1s / e1 + s2 * t2s / e2 - ph) / (t1s / e1 + t2s / e2)) t1s = (ph - (s2 - s1) * t2s / e2) / (e1 * (t1s / e1 + t2s / e2) ^ 2) := by
  have hder : HasDerivAt (fun t1s ↦ (s1 * t1s / e1 + s2 * t2s / e2 - ph) / (t1s / e1 + t2s / e2)) _ t1s :=
    (((((hasDerivAt_id' _).const_mul s1).div_const e1).add_const (s2 * t2s / e2)).sub_const ph).fun_div (((hasDerivAt_id' _).div_const e1).add_const (t2s / e2)) (by positivity)
  rw [hder.deriv]
  field_simp
  ring

/-- At the AlGaN thickness e1·(v0 − s2·t2s/e2)/s1, for which the threshold voltage is zero, the sheet-charge bound equals s1·(v0 − ph)/(v0 − (s2 − s1)·t2s/e2), provided the denominators are nonzero. -/
theorem access_charge_bound_at_zero_threshold (s1 s2 e1 e2 t2s v0 ph : ℝ) (hs1 : 0 < s1) (hs2 : 0 < s2) (he1 : 0 < e1) (he2 : 0 < e2)
    (ht2s : 0 < t2s) (hv0 : 0 < v0) (hph : 0 < ph)
    (hne : e1 * (v0 - s2 * t2s / e2) / s1 / e1 + t2s / e2 ≠ 0)
    (hne1 : v0 - (s2 - s1) * t2s / e2 ≠ 0) :
    (s1 * (e1 * (v0 - s2 * t2s / e2) / s1) / e1 + s2 * t2s / e2 - ph) / (e1 * (v0 - s2 * t2s / e2) / s1 / e1 + t2s / e2) = s1 * (v0 - ph) / (v0 - (s2 - s1) * t2s / e2) := by
  field_simp
  ring

end AccessRegionChargeBoundInA
